import Mathlib

/-!
# Ripple growth and curvature coefficients in ion-beam erosion

A uniform ion beam erodes a solid surface at the angle of incidence th, measured from the mean surface normal. Each ion deposits its energy as a spherical Gaussian of standard deviation w, centred a distance p beyond its point of entry along the beam. The surface recedes at a speed proportional to the power deposited per unit volume there.

To first order in the surface height η and through its second derivatives, this speed is Fp·(cos th + D ∂η/∂x + Γx ∂²η/∂x² + Γy ∂²η/∂y²), with x along the projected beam, y across it and D the slope coefficient. Isotropic smoothing adds −Bs ∇⁴η to ∂η/∂t. A ripple has wavenumber k and a wavevector at the angle φ to x, and G = Γx cos²φ + Γy sin²φ.
-/

open Real

namespace RippleGrowthAndCurvatureCoefficientsIn

/-- For positive G, the ripple growth rate Fp·G·k² − Bs·k⁴ equals Fp²·G²/(4·Bs) minus Bs times the square of k² − Fp·G/(2·Bs). -/
theorem ripple_growth_rate_eq_peak_sub_square (k Fp Bs G : ℝ) (hk : 0 < k) (hFp : 0 < Fp) (hBs : 0 < Bs) (hG : 0 < G) :
    Fp * G * k ^ 2 - Bs * k ^ 4 = Fp ^ 2 * G ^ 2 / (4 * Bs) - Bs * (k ^ 2 - Fp * G / (2 * Bs)) ^ 2 := by
  field_simp
  ring

/-- The curvature coefficient along the projected beam minus the one across it, Γx − Γy, equals p·sin²th·(p²·cos²th/(2w²) − 1). -/
theorem curvature_coefficient_difference_factored (p w th : ℝ) (hp : 0 < p) (hw : 0 < w) (hth : 0 < th) :
    p * (cos th) ^ 2 / 2 * (1 + p ^ 2 * (sin th) ^ 2 / w ^ 2) - p * (sin th) ^ 2 - p * (cos th) ^ 2 / 2 = p * (sin th) ^ 2 * (p ^ 2 * (cos th) ^ 2 / (2 * w ^ 2) - 1) := by
  ring

end RippleGrowthAndCurvatureCoefficientsIn
